import Mathlib

/-!
# Tunnelling barrier outside a cylindrical or spherical emitter

An electron (charge −q, effective mass m) tunnels from a cylinder (n=1) or sphere (n=2) of radius rs into a charge-free oxide, with barrier height φ, surface field F and no image potential. At distance x from the surface, the field magnitude is E = F·(rs/(rs+x))ⁿ. The potential rise V is F·rs·ln(1+x/rs) for the cylinder and F·rs·x/(rs+x) for the sphere. With y = V/(F·rs), the sphere has F/E = 1/(1−y)², whose weighted average across the barrier sets the WKB tunnelling exponent.

With L = φ/(qF) and ℓ = (ħ²/(2mqF))^(1/3), z = (L−x)/ℓ is the scaled position and zz = L/ℓ its surface value. To first order in η = nℓ/(2·rs), the reduced radial wave is w + η(a·w + b·dw/dz), where w is the flat emitter's outgoing Airy wave, a(z) = zz/3 − z/5 and b(z) = zz² − 2·zz·z/3 + z²/5.
-/

open Real

namespace TunnellingBarrierOutsideACylindricalOr

/-- Outside the cylinder, the derivative with respect to x of V/F = rs·ln(1 + x/rs) is rs/(rs + x), the field relative to its surface value. -/
theorem cylinder_potential_derivative (x rs : ℝ) (hx : 0 < x) (hrs : 0 < rs) :
    deriv (fun x ↦ rs * log (1 + x / rs)) x = rs / (rs + x) := by
  have hder : HasDerivAt (fun x ↦ rs * log (1 + x / rs)) _ x :=
    ((((hasDerivAt_id' _).div_const rs).const_add 1).log (by positivity)).const_mul rs
  rw [hder.deriv]
  field_simp

/-- Outside the sphere, the derivative with respect to x of V/F = rs·x/(rs + x) is (rs/(rs + x))², the field relative to its surface value. -/
theorem sphere_potential_derivative (x rs : ℝ) (hx : 0 < x) (hrs : 0 < rs) :
    deriv (fun x ↦ rs * x / (rs + x)) x = (rs / (rs + x)) ^ 2 := by
  have hder : HasDerivAt (fun x ↦ rs * x / (rs + x)) _ x :=
    ((hasDerivAt_id' _).const_mul rs).fun_div ((hasDerivAt_id' _).const_add rs) (by positivity)
  rw [hder.deriv]
  field_simp
  ring

/-- For y > 0 and y ≠ 1, the sphere's field ratio F/E = 1/(1 − y)² minus its first-order form 1 + 2y equals y²(3 − 2y)/(1 − y)². -/
theorem sphere_reciprocal_field_remainder (y : ℝ) (hy : 0 < y) (hne : (1 - y) ^ 2 ≠ 0) :
    1 / (1 - y) ^ 2 - 1 - 2 * y = y ^ 2 * (3 - 2 * y) / (1 - y) ^ 2 := by
  grind

/-- For positive z and zz, the polynomial coefficients of the first-order wave satisfy db/dz = −2a. -/
theorem wave_coefficient_b_derivative_eq_neg_two_a (z zz : ℝ) (hz : 0 < z) (hzz : 0 < zz) :
    deriv (fun z ↦ zz ^ 2 - 2 * zz * z / 3 + z ^ 2 / 5) z = (-2) * (zz / 3 - z / 5) := by
  have hder : HasDerivAt (fun z ↦ zz ^ 2 - 2 * zz * z / 3 + z ^ 2 / 5) _ z :=
    ((((hasDerivAt_id' _).const_mul (2 * zz)).div_const 3).const_sub (zz ^ 2)).fun_add (((hasDerivAt_id' _).fun_pow 2).div_const 5)
  rw [hder.deriv]
  ring

/-- At the emitter surface z = zz, the coefficient b of dw/dz in the first-order wave correction equals 8·zz²/15. -/
theorem wave_coefficient_b_at_surface (zz : ℝ) (hzz : 0 < zz) :
    zz ^ 2 - 2 * zz * zz / 3 + zz ^ 2 / 5 = 8 * zz ^ 2 / 15 := by
  ring

/-- At the emitter surface z = zz, twice the coefficient a of w in the first-order wave correction equals 4·zz/15. -/
theorem twice_wave_coefficient_a_at_surface (zz : ℝ) (hzz : 0 < zz) :
    2 * (zz / 3 - zz / 5) = 4 * zz / 15 := by
  ring

end TunnellingBarrierOutsideACylindricalOr
